import Mathlib

/-!
# Relaxed-ion elastic constant for one displacement and one strain

A crystal is strained from its unloaded equilibrium, and its atoms can shift within the primitive cell. The applied stress does no work on these internal displacements, so they can be eliminated at fixed strain. The theorems treat the scalar case, with one internal displacement x1 and one strain component x2. To second order, the energy per cell above equilibrium is

ph·x1²/2 + x1·lam·x2 + vol·cz·x2²/2.

Here ph is the force constant of the displacement, lam is the coupling between displacement and strain, vol is the volume of the unloaded primitive cell, and cz is the clamped-ion elastic constant, which applies when x1 is held at zero. The constants ph, lam, vol and cz are assumed positive.
-/

open Real

namespace RelaxedIonElasticConstantForOne

/-- At fixed strain x2, the derivative of the energy per cell with respect to the internal displacement x1 vanishes at x1 = −lam·x2/ph. -/
theorem energy_stationary_at_relaxed_displacement (x2 ph lam vol cz : ℝ) (hph : 0 < ph) (hlam : 0 < lam) (hvol : 0 < vol) (hcz : 0 < cz) :
    deriv (fun x1 ↦ ph * x1 ^ 2 / 2 + x1 * lam * x2 + vol * cz * x2 ^ 2 / 2) ((-lam) * x2 / ph) = 0 := by
  have hder : HasDerivAt (fun x1 ↦ ph * x1 ^ 2 / 2 + x1 * lam * x2 + vol * cz * x2 ^ 2 / 2) _ ((-lam) * x2 / ph) :=
    (((((hasDerivAt_id' _).fun_pow 2).const_mul ph).div_const 2).fun_add (((hasDerivAt_id' _).mul_const lam).mul_const x2)).add_const (vol * cz * x2 ^ 2 / 2)
  rw [hder.deriv]
  grind

/-- At the displacement x1 = −lam·x2/ph, the energy per cell above equilibrium equals vol·C·x2²/2, where C = cz − lam²/(ph·vol) is the relaxed-ion elastic constant. -/
theorem energy_at_relaxed_displacement_gives_relaxed_ion_constant (x2 ph lam vol cz : ℝ) (hph : 0 < ph) (hlam : 0 < lam) (hvol : 0 < vol) (hcz : 0 < cz) :
    ph * ((-lam) * x2 / ph) ^ 2 / 2 + (-lam) * x2 / ph * lam * x2 + vol * cz * x2 ^ 2 / 2 = vol * (cz - lam ^ 2 / (ph * vol)) * x2 ^ 2 / 2 := by
  field_simp
  ring

end RelaxedIonElasticConstantForOne
